import Mathlib

/-!
# Suppressor coverage on a rotating disk cathode: steady states and linearised coverage rate

A suppressor additive diffuses to a rotating disk cathode, adsorbs on free surface, blocks metal growth and is consumed by growth. Coverage is uniform, without desorption.

Dq is the suppressor's diffusion coefficient, dq the diffusion-layer thickness, cbq and cq the bulk and surface concentrations, kq the adsorption rate constant, Gq the saturation amount per area, and th (or x) the fractional coverage. rq is the growth velocity of free surface divided by the consumption length. Lq = kq·Gq·dq/Dq is the Damköhler number.

The model's steady diffusive flux is (Dq/dq)(cbq−cq), its adsorption flux kq·Gq·cq(1−th), and its rate of coverage change kq·cq(1−th) − rq·th(1−th). Growing steady states satisfy S = f(th), with supply ratio S = kq·cbq/rq and f(th) = th(1+Lq(1−th)). When leakage is included, covered surface grows at epq times the velocity of free surface.
-/

open Real

namespace SuppressorCoverageOnARotatingDisk

/-- At the surface concentration cbq/(1 + Lq(1 − th)), with Lq = kq·Gq·dq/Dq, the diffusive flux to the disk equals the adsorption flux. -/
theorem diffusive_flux_eq_adsorption_flux (Dq kq Gq cbq dq th : ℝ) (hDq : 0 < Dq) (hkq : 0 < kq) (hGq : 0 < Gq) (hcbq : 0 < cbq)
    (hdq : 0 < dq) (hth : 0 < th) (hne : 1 + kq * Gq * dq / Dq * (1 - th) ≠ 0) :
    Dq / dq * (cbq - cbq / (1 + kq * Gq * dq / Dq * (1 - th))) = kq * Gq * (1 - th) * cbq / (1 + kq * Gq * dq / Dq * (1 - th)) := by
  grind

/-- Adsorption minus consumption per free site, taken at the surface concentration cbq/(1 + Lq(1 − th)) and multiplied by (1 + Lq(1 − th))/rq, equals S − f(th). -/
theorem scaled_net_adsorption_eq_supply_ratio_sub_f (kq cbq rq Lq th : ℝ) (hkq : 0 < kq) (hcbq : 0 < cbq) (hrq : 0 < rq) (hLq : 0 < Lq)
    (hth : 0 < th) (hne : 1 + Lq * (1 - th) ≠ 0) :
    (kq * cbq / (1 + Lq * (1 - th)) - rq * th) * (1 + Lq * (1 - th)) / rq = kq * cbq / rq - th * (1 + Lq * (1 - th)) := by
  field_simp

/-- The derivative of f with respect to the coverage is 1 + Lq − 2·Lq·th. -/
theorem slope_of_steady_state_curve (Lq th : ℝ) (hLq : 0 < Lq) (hth : 0 < th) :
    deriv (fun th ↦ th * (1 + Lq * (1 - th))) th = 1 + Lq - 2 * Lq * th := by
  have hder : HasDerivAt (fun th ↦ th * (1 + Lq * (1 - th))) _ th :=
    (hasDerivAt_id' _).fun_mul ((((hasDerivAt_id' _).const_sub 1).const_mul Lq).const_add 1)
  rw [hder.deriv]
  ring

/-- At th = (1 + Lq)/(2·Lq), the vertex of the parabola f, its value is 1 + (Lq − 1)²/(4·Lq). -/
theorem steady_state_curve_value_at_vertex (Lq : ℝ) (hLq : 0 < Lq) :
    (1 + Lq) / (2 * Lq) * (1 + Lq * (1 - (1 + Lq) / (2 * Lq))) = 1 + (Lq - 1) ^ 2 / (4 * Lq) := by
  field_simp
  ring

/-- The value th = 1/Lq solves f(th) = 1, the condition for a growing steady state at supply ratio 1. -/
theorem steady_state_curve_eq_one_at_inverse_damkoehler (Lq : ℝ) (hLq : 0 < Lq) :
    1 / Lq * (1 + Lq * (1 - 1 / Lq)) = 1 := by
  field_simp
  ring

/-- At fixed surface concentration cq, the derivative of the rate of coverage change with respect to the coverage is −(kq·cq + rq(1 − 2·th)). -/
theorem coverage_rate_derivative_at_fixed_concentration (kq cq rq th : ℝ) (hkq : 0 < kq) (hcq : 0 < cq) (hrq : 0 < rq) (hth : 0 < th) :
    deriv (fun th ↦ kq * cq * (1 - th) - rq * th * (1 - th)) th = -(kq * cq + rq * (1 - 2 * th)) := by
  have hder : HasDerivAt (fun th ↦ kq * cq * (1 - th) - rq * th * (1 - th)) _ th :=
    (((hasDerivAt_id' _).const_sub 1).const_mul (kq * cq)).fun_sub (((hasDerivAt_id' _).const_mul rq).fun_mul ((hasDerivAt_id' _).const_sub 1))
  rw [hder.deriv]
  ring

/-- At full coverage and fixed surface concentration cq, the derivative of the rate of coverage change with respect to the coverage is rq − kq·cq. -/
theorem coverage_rate_derivative_at_full_coverage (kq cq rq : ℝ) (hkq : 0 < kq) (hcq : 0 < cq) (hrq : 0 < rq) :
    deriv (fun x ↦ kq * cq * (1 - x) - rq * x * (1 - x)) 1 = rq - kq * cq := by
  have hder : HasDerivAt (fun x ↦ kq * cq * (1 - x) - rq * x * (1 - x)) _ 1 :=
    (((hasDerivAt_id' _).const_sub 1).const_mul (kq * cq)).fun_sub (((hasDerivAt_id' _).const_mul rq).fun_mul ((hasDerivAt_id' _).const_sub 1))
  rw [hder.deriv]
  ring

/-- For th ≠ 1, the expression th(1 − th + epq·th)(1 + Lq(1 − th))/(1 − th), which takes the place of f when covered surface also grows, equals f(th) plus the leakage term epq·th²(Lq + 1/(1 − th)). -/
theorem leakage_adds_term_to_steady_state_curve (Lq epq th : ℝ) (hLq : 0 < Lq) (hepq : 0 < epq) (hth : 0 < th) (hne : 1 - th ≠ 0) :
    th * (1 - th + epq * th) * (1 + Lq * (1 - th)) / (1 - th) = th * (1 + Lq * (1 - th)) + epq * th ^ 2 * (Lq + 1 / (1 - th)) := by
  field_simp
  ring

end SuppressorCoverageOnARotatingDisk
